import Mathlib

/-!
# Sensitivities of fluorine utilisation in a chamber clean

Fluorine atoms remove a silicon nitride film from a chamber holding a well-mixed ideal gas in steady state, without gas-phase reactions. Atoms are consumed by the film, lost on bare wall or pumped away, in proportion to three effective areas: fa (film area times consumption probability per impact), wa (bare area times loss probability per impact) and pa = 4S/v (S is the volumetric pumping speed, v the mean atomic speed). The utilisation, the fraction of atoms consumed by the film, is η = fa/(fa + wa + pa).

In the last theorem the consumption probability follows an Arrhenius law with activation energy Ea. There fa is the prefactor, the film's effective area is fa·exp(−Ea·y), and y = 1/(k_B·T_f), with Boltzmann's constant k_B and film temperature T_f. All variables are positive, and log is the natural logarithm.
-/

open Real

namespace SensitivitiesOfFluorineUtilisationInA

/-- With the wall and pump effective areas fixed, the logarithmic sensitivity of the utilisation to the film's effective area, ∂ln η/∂ln fa, equals 1 − η. -/
theorem utilisation_sensitivity_to_film_eq_one_sub_utilisation (fa wa pa : ℝ) (hfa : 0 < fa) (hwa : 0 < wa) (hpa : 0 < pa) :
    fa * deriv (fun fa ↦ log (fa / (fa + wa + pa))) fa = 1 - fa / (fa + wa + pa) := by
  have hder : HasDerivAt (fun fa ↦ log (fa / (fa + wa + pa))) _ fa :=
    ((hasDerivAt_id' _).fun_div (((hasDerivAt_id' _).add_const wa).add_const pa) (by positivity)).log (by positivity)
  rw [hder.deriv]
  field_simp

/-- With the film and pump effective areas fixed, the logarithmic sensitivity of the utilisation to the wall's effective area, ∂ln η/∂ln wa, equals minus the wall's share wa/(fa + wa + pa). -/
theorem utilisation_sensitivity_to_wall_eq_neg_wall_share (fa wa pa : ℝ) (hfa : 0 < fa) (hwa : 0 < wa) (hpa : 0 < pa) :
    wa * deriv (fun wa ↦ log (fa / (fa + wa + pa))) wa = (-wa) / (fa + wa + pa) := by
  have hder : HasDerivAt (fun wa ↦ log (fa / (fa + wa + pa))) _ wa :=
    ((hasDerivAt_const _ fa).fun_div (((hasDerivAt_id' _).const_add fa).add_const pa) (by positivity)).log (by positivity)
  rw [hder.deriv]
  field_simp
  ring

/-- With the film and wall effective areas fixed, the logarithmic sensitivity of the utilisation to the pump's effective area, ∂ln η/∂ln pa, equals minus the pump's share pa/(fa + wa + pa). -/
theorem utilisation_sensitivity_to_pump_eq_neg_pump_share (fa wa pa : ℝ) (hfa : 0 < fa) (hwa : 0 < wa) (hpa : 0 < pa) :
    pa * deriv (fun pa ↦ log (fa / (fa + wa + pa))) pa = (-pa) / (fa + wa + pa) := by
  have hder : HasDerivAt (fun pa ↦ log (fa / (fa + wa + pa))) _ pa :=
    ((hasDerivAt_const _ fa).fun_div ((hasDerivAt_id' _).const_add (fa + wa)) (by positivity)).log (by positivity)
  rw [hder.deriv]
  field_simp
  ring

/-- When the film's effective area is fa·exp(−Ea·y) and the wall and pump effective areas are fixed, the apparent activation energy of the utilisation, −d ln η/dy, equals (1 − η)·Ea, with η taken at that film temperature. -/
theorem apparent_activation_energy_of_utilisation (fa wa pa Ea y : ℝ) (hfa : 0 < fa) (hwa : 0 < wa) (hpa : 0 < pa) (hEa : 0 < Ea)
    (hy : 0 < y) :
    -deriv (fun y ↦ log (fa * exp ((-Ea) * y) / (fa * exp ((-Ea) * y) + wa + pa))) y = (1 - fa * exp ((-Ea) * y) / (fa * exp ((-Ea) * y) + wa + pa)) * Ea := by
  have hder : HasDerivAt (fun y ↦ log (fa * exp ((-Ea) * y) / (fa * exp ((-Ea) * y) + wa + pa))) _ y :=
    ((((hasDerivAt_id' _).const_mul (-Ea)).exp.const_mul fa).fun_div (((((hasDerivAt_id' _).const_mul (-Ea)).exp.const_mul fa).add_const wa).add_const pa) (by positivity)).log (by positivity)
  rw [hder.deriv]
  field_simp
  ring

end SensitivitiesOfFluorineUtilisationInA
